import Mathlib

/-!
# Enhancement of the Fe K line by Ni fluorescence in a thick Ni–Fe alloy

X-rays of energy E₀ enter a flat, homogeneous, semi-infinite Ni–Fe alloy; ψ₁ and ψ₂ are the incidence and take-off angles from the surface. Photons travel straight and are removed only by photoabsorption. Isotropically emitted Ni K photons excite secondary Fe K fluorescence.

With μ the alloy's mass photoabsorption coefficient and E_Fe, E_Ni the line energies, sa = μ(E₀)/sin ψ₁, sb = μ(E_Fe)/sin ψ₂ and sm = μ(E_Ni); sk is a common scale factor. The secondary-to-primary Fe intensity ratio is proportional to sC·L, where sC is the Ni mass fraction and L = L↑+L↓. Upward Ni photons give L↑ = ∫₀¹ dt/(sm+sa·t) = log(1+sa/sm)/sa, t being their absolute direction cosine to the normal; downward ones give L↓, with sb replacing sa.

Di = τ(E_Ni)+t·τ(E₀)/sin ψ₁, with τ iron's mass photoabsorption coefficient; Dj is the same for nickel. Thus sm+sa·t = sC·Dj+(1−sC)·Di.
-/

open Real

namespace EnhancementOfTheFeKLine

/-- Multiplying the three positive absorption coefficients sa, sb and sm by the same positive factor sk divides L = L↑ + L↓ by sk. -/
theorem enhancement_factor_scales_inversely_with_absorption (sa sb sm sk : ℝ) (hsa : 0 < sa) (hsb : 0 < sb) (hsm : 0 < sm) (hsk : 0 < sk) :
    log (1 + sk * sa / (sk * sm)) / (sk * sa) + log (1 + sk * sb / (sk * sm)) / (sk * sb) = (log (1 + sa / sm) / sa + log (1 + sb / sm) / sb) / sk := by
  field_simp

/-- For positive sa and sm, −sa times the derivative of the upward term L↑ with respect to sa equals L↑ − 1/(sm + sa). -/
theorem upward_term_sensitivity_to_incident_beam_absorption (sa sm : ℝ) (hsa : 0 < sa) (hsm : 0 < sm) :
    (-sa) * deriv (fun sa ↦ log (1 + sa / sm) / sa) sa = log (1 + sa / sm) / sa - 1 / (sm + sa) := by
  have hder : HasDerivAt (fun sa ↦ log (1 + sa / sm) / sa) _ sa :=
    ((((hasDerivAt_id' _).div_const sm).const_add 1).log (by positivity)).fun_div (hasDerivAt_id' _) (by positivity)
  rw [hder.deriv]
  field_simp
  ring

/-- For positive sa, sb and sm, −sm times the derivative of L with respect to sm, the alloy's mass absorption coefficient for the Ni line, equals 1/(sm + sa) + 1/(sm + sb). -/
theorem enhancement_factor_sensitivity_to_ni_line_absorption (sa sb sm : ℝ) (hsa : 0 < sa) (hsb : 0 < sb) (hsm : 0 < sm) :
    (-sm) * deriv (fun sm ↦ log (1 + sa / sm) / sa + log (1 + sb / sm) / sb) sm = 1 / (sm + sa) + 1 / (sm + sb) := by
  have hder : HasDerivAt (fun sm ↦ log (1 + sa / sm) / sa + log (1 + sb / sm) / sb) _ sm :=
    (((((hasDerivAt_const _ sa).fun_div (hasDerivAt_id' _) (by positivity)).const_add 1).log (by positivity)).div_const sa).fun_add (((((hasDerivAt_const _ sb).fun_div (hasDerivAt_id' _) (by positivity)).const_add 1).log (by positivity)).div_const sb)
  rw [hder.deriv]
  field_simp
  ring

/-- For positive sC, Di and Dj and a nonzero denominator, the integrand of sC·L↑, namely sC/(sC·Dj + (1 − sC)·Di), has derivative Di/(sC·Dj + (1 − sC)·Di)² with respect to the Ni mass fraction sC. -/
theorem deriv_weighted_upward_integrand_wrt_ni_fraction (sC Di Dj : ℝ) (hsC : 0 < sC) (hDi : 0 < Di) (hDj : 0 < Dj)
    (hne : sC * Dj + (1 - sC) * Di ≠ 0) (hne1 : (sC * Dj + (1 - sC) * Di) ^ 2 ≠ 0) :
    deriv (fun sC ↦ sC / (sC * Dj + (1 - sC) * Di)) sC = Di / (sC * Dj + (1 - sC) * Di) ^ 2 := by
  have hder : HasDerivAt (fun sC ↦ sC / (sC * Dj + (1 - sC) * Di)) _ sC :=
    (hasDerivAt_id' _).fun_div (((hasDerivAt_id' _).mul_const Dj).fun_add (((hasDerivAt_id' _).const_sub 1).mul_const Di)) hne
  rw [hder.deriv]
  ring

end EnhancementOfTheFeKLine
